import Mathlib

/-!
# Sensitivity of inlet concentration and closure time to deposit weighings in a ZrCl₄ cold trap

Nitrogen carrying dilute ZrCl₄ vapour flows through a cold trap tube lined with sleeves of equal length. The vapour deposits on the wall, and the deposit per unit length is taken to fall exponentially from the inlet. After a run at constant flow and inlet concentration, p1 and p2 are the deposit masses on the first and second sleeves.

The inlet concentration c₀ (in excess of saturation at the wall) is fc = p1²/(p1 − p2) divided by the volume flow and the run time. The time t_c at which the inlet closes is ft = (p1 − p2)/(p1² ln(p1/p2)) times a factor independent of the two masses. The abbreviation gs stands for 1/ln(p1/p2) − p2/(p1 − p2).

The relative sensitivity of a quantity to a mass is its derivative with respect to that mass, times the mass, divided by the quantity.
-/

open Real

namespace SensitivityOfInletConcentrationAndClosure

/-- The relative sensitivity of the inlet concentration to the deposit mass on the first sleeve, with the second mass held fixed, is (p1 − 2 p2)/(p1 − p2). -/
theorem inlet_concentration_sensitivity_to_first_mass (p1 p2 fc : ℝ) (hp1 : 0 < p1) (hp2 : 0 < p2) (hne : p1 - p2 ≠ 0) (hne1 : fc ≠ 0)
    (efc : fc = p1 ^ 2 / (p1 - p2)) :
    p1 * deriv (fun p1 ↦ p1 ^ 2 / (p1 - p2)) p1 / fc = (p1 - 2 * p2) / (p1 - p2) := by
  subst efc
  have hder : HasDerivAt (fun p1 ↦ p1 ^ 2 / (p1 - p2)) _ p1 :=
    ((hasDerivAt_id' _).fun_pow 2).fun_div ((hasDerivAt_id' _).sub_const p2) hne
  rw [hder.deriv]
  field_simp
  ring

/-- The relative sensitivity of the inlet concentration to the deposit mass on the second sleeve, with the first mass held fixed, is p2/(p1 − p2). -/
theorem inlet_concentration_sensitivity_to_second_mass (p1 p2 fc : ℝ) (hp1 : 0 < p1) (hp2 : 0 < p2) (hne : p1 - p2 ≠ 0) (hne1 : fc ≠ 0)
    (efc : fc = p1 ^ 2 / (p1 - p2)) :
    p2 * deriv (fun p2 ↦ p1 ^ 2 / (p1 - p2)) p2 / fc = p2 / (p1 - p2) := by
  subst efc
  have hder : HasDerivAt (fun p2 ↦ p1 ^ 2 / (p1 - p2)) _ p2 :=
    (hasDerivAt_const _ (p1 ^ 2)).fun_div ((hasDerivAt_id' _).const_sub p1) hne
  rw [hder.deriv]
  field_simp
  ring

/-- The relative sensitivity of the closure time to the deposit mass on the first sleeve, with the second mass held fixed, is −(1 + gs). -/
theorem closure_time_sensitivity_to_first_mass (p1 p2 ft gs : ℝ) (hp1 : 0 < p1) (hp2 : 0 < p2) (hne : p1 ^ 2 * log (p1 / p2) ≠ 0)
    (hne1 : log (p1 / p2) ≠ 0) (hne2 : p1 - p2 ≠ 0) (hne3 : ft ≠ 0)
    (eft : ft = (p1 - p2) / (p1 ^ 2 * log (p1 / p2)))
    (egs : gs = 1 / log (p1 / p2) - p2 / (p1 - p2)) :
    p1 * deriv (fun p1 ↦ (p1 - p2) / (p1 ^ 2 * log (p1 / p2))) p1 / ft = -(1 + gs) := by
  subst egs eft
  have hder : HasDerivAt (fun p1 ↦ (p1 - p2) / (p1 ^ 2 * log (p1 / p2))) _ p1 :=
    ((hasDerivAt_id' _).sub_const p2).fun_div (((hasDerivAt_id' _).fun_pow 2).fun_mul (((hasDerivAt_id' _).div_const p2).log (by positivity))) hne
  rw [hder.deriv]
  field_simp
  ring

/-- The relative sensitivity of the closure time to the deposit mass on the second sleeve, with the first mass held fixed, is gs. -/
theorem closure_time_sensitivity_to_second_mass (p1 p2 ft gs : ℝ) (hp1 : 0 < p1) (hp2 : 0 < p2) (hne : p1 ^ 2 * log (p1 / p2) ≠ 0)
    (hne1 : log (p1 / p2) ≠ 0) (hne2 : p1 - p2 ≠ 0) (hne3 : ft ≠ 0)
    (eft : ft = (p1 - p2) / (p1 ^ 2 * log (p1 / p2)))
    (egs : gs = 1 / log (p1 / p2) - p2 / (p1 - p2)) :
    p2 * deriv (fun p2 ↦ (p1 - p2) / (p1 ^ 2 * log (p1 / p2))) p2 / ft = gs := by
  subst egs eft
  have hder : HasDerivAt (fun p2 ↦ (p1 - p2) / (p1 ^ 2 * log (p1 / p2))) _ p2 :=
    ((hasDerivAt_id' _).const_sub p1).fun_div ((((hasDerivAt_const _ p1).fun_div (hasDerivAt_id' _) (by positivity)).log (by positivity)).const_mul (p1 ^ 2)) hne
  rw [hder.deriv]
  field_simp
  ring

end SensitivityOfInletConcentrationAndClosure
